import Mathlib

/-!
# Reflection anisotropy of a surface layer on an isotropic bulk

Light falls from vacuum at normal incidence on a Si(001) surface, modelled as a uniform anisotropic layer on an isotropic bulk. The refractive indices are n for the bulk and m for the layer in one polarisation, both taken as real and positive. With r the reflected-to-incident field ratio, field matching gives (1 − r)/(1 + r) = m(1 − σp)/(1 + σp), where σ = (m − n)/(m + n). Here p stands for the round-trip phase factor of the layer, treated as a real variable; p = 1 at zero thickness.

For polarisations x and y, a and b are the real and imaginary parts of (rx − ry)/(rx + ry). In a surface with two domain orientations, f is the area fraction rotated by 90°, and y1 and y2 are the x and y reflection amplitudes of the unrotated domain, taken as real and positive. Amplitudes add by area.
-/

open Real

namespace ReflectionAnisotropyOfASurfaceLayer

/-- At p = 1, the expression for (1 − r)/(1 + r) equals the refractive index n of the bulk. -/
theorem field_ratio_at_unit_phase_factor_eq_bulk_index (n m : ℝ) (hn : 0 < n) (hm : 0 < m) (hne : 1 + (m - n) / (m + n) * 1 ≠ 0) :
    m * (1 - (m - n) / (m + n) * 1) / (1 + (m - n) / (m + n) * 1) = n := by
  grind

/-- The derivative of the expression for (1 − r)/(1 + r) with respect to p, at p = 1, is −(m² − n²)/(2m). -/
theorem deriv_field_ratio_at_unit_phase_factor (n m : ℝ) (hn : 0 < n) (hm : 0 < m) (hne : 1 + (m - n) / (m + n) * 1 ≠ 0) :
    deriv (fun p ↦ m * (1 - (m - n) / (m + n) * p) / (1 + (m - n) / (m + n) * p)) 1 = (-(m ^ 2 - n ^ 2)) / (2 * m) := by
  have hder : HasDerivAt (fun p ↦ m * (1 - (m - n) / (m + n) * p) / (1 + (m - n) / (m + n) * p)) _ 1 :=
    ((((hasDerivAt_id' _).const_mul ((m - n) / (m + n))).const_sub 1).const_mul m).fun_div (((hasDerivAt_id' _).const_mul ((m - n) / (m + n))).const_add 1) (by positivity)
  rw [hder.deriv]
  grind

/-- With reflected intensities for x and y proportional to (1 + a)² + b² and (1 − a)² + b², their difference divided by their mean is 4a/(1 + a² + b²). -/
theorem intensity_anisotropy_from_amplitude_anisotropy (a b : ℝ) (hne : (1 + a) ^ 2 + b ^ 2 + (1 - a) ^ 2 + b ^ 2 ≠ 0)
    (hne1 : 1 + a ^ 2 + b ^ 2 ≠ 0) :
    2 * ((1 + a) ^ 2 + b ^ 2 - (1 - a) ^ 2 - b ^ 2) / ((1 + a) ^ 2 + b ^ 2 + (1 - a) ^ 2 + b ^ 2) = 4 * a / (1 + a ^ 2 + b ^ 2) := by
  field_simp
  ring

/-- When a fraction f of the area is rotated by 90°, the difference between the area-weighted x and y reflection amplitudes is 1 − 2f times that of the unrotated domain. -/
theorem amplitude_difference_of_two_domain_surface (f y1 y2 : ℝ) (hf : 0 < f) (hy1 : 0 < y1) (hy2 : 0 < y2) :
    (1 - f) * y1 + f * y2 - ((1 - f) * y2 + f * y1) = (1 - 2 * f) * (y1 - y2) := by
  ring

end ReflectionAnisotropyOfASurfaceLayer
